import Mathlib

/-!
# The PRISM thread model of a polymer solution: one-pole solution and comparison with the Debye function

A homogeneous solution of Gaussian polymer threads obeys the PRISM equation ĥ = ω̂ĉ(ω̂ + ρĥ). Here ω̂, ĥ and ĉ are the Fourier transforms of the intrachain, interchain total and direct correlation functions, and Ŝ = ω̂ + ρĥ is the structure factor. The thread closure makes ĉ a constant c₀, fixed by requiring that the interchain pair distribution vanish at zero distance.

In the theorems, d is the segment density ρ, b the statistical segment length, k the wave number, w the value ω̂(k), and u = −ρc₀. The one-pole model has ω̂ = 12/(b²(k² + kap²)), where kap = √2/R_g is the inverse decay length of intrachain correlations and R_g² the segment-weighted mean squared radius of gyration. For chains of N segments each, ω̂/N is the Debye function 2(exp(−x) − 1 + x)/x², with x = k²R_g².
-/

open Real

namespace ThePrismThreadModelOfA

/-- For positive d, u and w, the interchain correlation ĥ = −uw²/(d(1 + uw)) satisfies the PRISM equation with ω̂ = w and the direct correlation ĉ = −u/d. -/
theorem thread_closure_solves_prism_equation (d u w : ℝ) (hd : 0 < d) (hu : 0 < u) (hw : 0 < w) :
    (-u) * w ^ 2 / (d * (1 + u * w)) = w * ((-u) / d) * (w - u * w ^ 2 / (1 + u * w)) := by
  field_simp
  ring

/-- For positive u and w, the derivative of −ρĥ = uw²/(1 + uw) with respect to the interaction parameter u is w²/(1 + uw)². -/
theorem deriv_interchain_correlation_wrt_interaction (u w : ℝ) (hu : 0 < u) (hw : 0 < w) :
    deriv (fun u ↦ u * w ^ 2 / (1 + u * w)) u = w ^ 2 / (1 + u * w) ^ 2 := by
  have hder : HasDerivAt (fun u ↦ u * w ^ 2 / (1 + u * w)) _ u :=
    ((hasDerivAt_id' _).mul_const (w ^ 2)).fun_div (((hasDerivAt_id' _).mul_const w).const_add 1) (by positivity)
  rw [hder.deriv]
  ring

/-- For positive u and w, the derivative of −ρĥ = uw²/(1 + uw) with respect to the intrachain correlation w is uw(2 + uw)/(1 + uw)². -/
theorem deriv_interchain_correlation_wrt_intrachain_correlation (u w : ℝ) (hu : 0 < u) (hw : 0 < w) :
    deriv (fun w ↦ u * w ^ 2 / (1 + u * w)) w = u * w * (2 + u * w) / (1 + u * w) ^ 2 := by
  have hder : HasDerivAt (fun w ↦ u * w ^ 2 / (1 + u * w)) _ w :=
    (((hasDerivAt_id' _).fun_pow 2).const_mul u).fun_div (((hasDerivAt_id' _).const_mul u).const_add 1) (by positivity)
  rw [hder.deriv]
  ring

/-- For positive k, b, kap and d, the one-pole ω̂ and the structure factor Ŝ = 12/(b²(k² + (kap + πdb²/3)²)) satisfy the PRISM equation in the form (Ŝ − ω̂)/d = ω̂c₀Ŝ, with c₀ = −πb⁴·kap/18 − π²db⁶/108. -/
theorem one_pole_structure_factor_solves_prism_equation (k b kap d : ℝ) (hk : 0 < k) (hb : 0 < b) (hkap : 0 < kap) (hd : 0 < d) :
    12 / (d * b ^ 2) * (1 / (k ^ 2 + (kap + π * d * b ^ 2 / 3) ^ 2) - 1 / (k ^ 2 + kap ^ 2)) = 12 / (b ^ 2 * (k ^ 2 + kap ^ 2)) * ((-π) * b ^ 4 * kap / 18 - π ^ 2 * d * b ^ 6 / 108) * 12 / (b ^ 2 * (k ^ 2 + (kap + π * d * b ^ 2 / 3) ^ 2)) := by
  field_simp
  ring

/-- For x > 0, the one-pole function 2/(1 + x) minus the Debye function equals 2(1 − (1 + x)exp(−x))/(x²(1 + x)). -/
theorem upper_one_pole_minus_debye_eq (x : ℝ) (hx : 0 < x) :
    2 / (1 + x) - 2 * (exp (-x) - 1 + x) / x ^ 2 = 2 * (1 - (1 + x) * exp (-x)) / (x ^ 2 * (1 + x)) := by
  field_simp
  ring

/-- For x > 0, the Debye function minus the one-pole function 2/(2 + x) equals 2(x − 2 + (2 + x)exp(−x))/(x²(2 + x)). -/
theorem debye_minus_lower_one_pole_eq (x : ℝ) (hx : 0 < x) :
    2 * (exp (-x) - 1 + x) / x ^ 2 - 2 / (2 + x) = 2 * (x - 2 + (2 + x) * exp (-x)) / (x ^ 2 * (2 + x)) := by
  field_simp
  ring

/-- For x > 0, the factor x − 2 + (2 + x)exp(−x) in the numerator of the difference between the Debye function and 2/(2 + x) has the derivative 1 − (1 + x)exp(−x) with respect to x. -/
theorem deriv_numerator_of_debye_minus_lower_one_pole (x : ℝ) (hx : 0 < x) :
    deriv (fun x ↦ x - 2 + (2 + x) * exp (-x)) x = 1 - (1 + x) * exp (-x) := by
  have hder : HasDerivAt (fun x ↦ x - 2 + (2 + x) * exp (-x)) _ x :=
    ((hasDerivAt_id' _).sub_const 2).fun_add (((hasDerivAt_id' _).const_add 2).fun_mul (hasDerivAt_id' _).fun_neg.exp)
  rw [hder.deriv]
  ring

end ThePrismThreadModelOfA
